import Mathlib

/-!
# Matrix-tree constants for three complexes and a three-state surface site

In a mass-action reaction network, the tree constant of a complex is the sum, over all spanning trees directed to it, of the products of their rate constants. All rate constants here are positive.

For three complexes 1, 2, 3 joined by all six reactions, g21 is the rate constant of 2 → 1, and likewise g23, g31 and g32. T1 is the tree constant of complex 1. The positive numbers a1, a2, a3 divide the rate constants of the reactions leaving complexes 1, 2, 3.

A surface site is bare (S₀), reactant-bound (S₁) or product-bound (S₂). It runs through the cycle S₀ → S₁ → S₂ → S₀ with rate constants p1, p2, p3 in this order. D is the sum of their reciprocals, and z0 is the steady fraction of bare sites in the cycle alone. An added exchange 2S₁ ⇌ S₀ + S₂ has rate constants p4 forward and p5 backward.
-/

open Real

namespace MatrixTreeConstantsForThreeComplexes

/-- When the rate constants of the reactions leaving each complex are divided by that complex's factor a1, a2 or a3, the tree constant of complex 1 becomes T1 · a1 / (a1 · a2 · a3). -/
theorem tree_constant_rescaling_three_complexes (g21 g23 g31 g32 a1 a2 a3 T1 : ℝ) (hg21 : 0 < g21) (hg23 : 0 < g23) (hg31 : 0 < g31)
    (hg32 : 0 < g32) (ha1 : 0 < a1) (ha2 : 0 < a2) (ha3 : 0 < a3)
    (eT1 : T1 = g21 * g31 + g21 * g32 + g23 * g31) :
    g21 / a2 * (g31 / a3) + g21 / a2 * (g32 / a3) + g23 / a2 * (g31 / a3) = T1 * a1 / (a1 * a2 * a3) := by
  subst eT1
  field_simp

/-- The bare-site coverage 1/(p1 · D) of the cycle equals the tree constant of S₀, p2 · p3, divided by the sum of the tree constants of the three site states. -/
theorem bare_site_coverage_eq_tree_constant_fraction (p1 p2 p3 D z0 : ℝ) (hp1 : 0 < p1) (hp2 : 0 < p2) (hp3 : 0 < p3)
    (eD : D = 1 / p1 + 1 / p2 + 1 / p3) (ez0 : z0 = 1 / (p1 * D)) :
    z0 = p2 * p3 / (p2 * p3 + p1 * p3 + p1 * p2) := by
  subst ez0 eD
  field_simp

/-- If the backward exchange constant is p5 = p1 · p3 · p4 / p2², then the product of the tree constants of S₀, S₂ and 2S₁ equals the squared tree constant of S₁ times that of S₀ + S₂. -/
theorem binomial_relation_of_exchange_rate_constant (p1 p2 p3 p4 p5 : ℝ) (hp1 : 0 < p1) (hp2 : 0 < p2) (hp3 : 0 < p3) (hp4 : 0 < p4)
    (ep5 : p5 = p1 * p3 * p4 / p2 ^ 2) :
    p2 * p3 * (p1 * p2) * p5 = (p1 * p3) ^ 2 * p4 := by
  subst ep5
  field_simp

end MatrixTreeConstantsForThreeComplexes
